import Mathlib

/-!
# Energy derivatives of the recoil density in a hard-sphere cascade

A primary atom of kinetic energy En starts a collision cascade in an unbounded medium of randomly placed atoms of the same mass. The atoms collide as smooth, elastic hard spheres, and each collision involves one moving atom and one atom at rest. A struck atom leaves its site with the full energy transferred to it, atoms lose no energy between collisions, and every moving atom goes on to collide again. The symbol e0 is the initial energy of a recoil, the energy a struck atom has just after it is struck. The recoil density, the mean number of recoils per unit interval of e0 with the primary not counted, is En/e0² for 0 < e0 < En.
-/

open Real

namespace EnergyDerivativesOfTheRecoilDensity

/-- At fixed initial recoil energy, the derivative of the recoil density En/e0² with respect to the primary energy En equals the density divided by En. -/
theorem deriv_recoil_density_wrt_primary_energy (En e0 : ℝ) (hEn : 0 < En) (he0 : 0 < e0) :
    deriv (fun En ↦ En / e0 ^ 2) En = En / e0 ^ 2 / En := by
  have hder : HasDerivAt (fun En ↦ En / e0 ^ 2) _ En :=
    (hasDerivAt_id' _).div_const (e0 ^ 2)
  rw [hder.deriv]
  field_simp

/-- At fixed primary energy, the derivative of the recoil density En/e0² with respect to the initial recoil energy e0 equals −2 times the density divided by e0. -/
theorem deriv_recoil_density_wrt_recoil_energy (En e0 : ℝ) (hEn : 0 < En) (he0 : 0 < e0) :
    deriv (fun e0 ↦ En / e0 ^ 2) e0 = (-2) * (En / e0 ^ 2) / e0 := by
  have hder : HasDerivAt (fun e0 ↦ En / e0 ^ 2) _ e0 :=
    (hasDerivAt_const _ En).fun_div ((hasDerivAt_id' _).fun_pow 2) (by positivity)
  rw [hder.deriv]
  field_simp
  ring

end EnergyDerivativesOfTheRecoilDensity
